import Mathlib

/-!
# Oxygen and metal corrections for oxide formation enthalpies that mix GGA and GGA+U

Formation enthalpies mix GGA (O₂, metals, simple-metal oxides) with GGA+U (transition-metal oxides). An oxide with xx metal and yy oxygen atoms is assumed to have error (calculated minus true) xx·eMU+yy·eO+rem, with eM0 replacing eMU for simple metals; rem is a compound-specific remainder. Hox, Hmet, Hgas are true enthalpies of oxide, metal (per atom), O₂; eM0, eG, eAt are errors of elemental metal, O₂, free O. The correction dd is added to O₂'s energy; ss is subtracted from GGA+U oxides per metal atom. l1 is a d-occupation eigenvalue.

Three fitted oxides have metal amounts u1–u3, oxygen amounts v1–v3, remainders t1–t3 and oxygen-corrected formation-enthalpy errors (residuals) q1–q3. Suu=Σuᵢ², Ssym=Σ(qᵢ−uᵢ·ss)², Dsym=Σuᵢqᵢ/Suu (fitted shift), D0=eMU−eM0. Alongside D0, dd means the oxygen correction's excess over 2eO−eG. In the two iron reactions, q1, q2, Hmet, Hgas instead mean calculated energies of FeO, Fe₃O₄, Fe, O₂.
-/

open Real

namespace OxygenAndMetalCorrectionsForOxide

/-- For a simple-metal oxide, the raw minus the true formation enthalpy, taken per O₂, is 2·eO − eG + 2·rem/yy. The error of the metal drops out. -/
theorem simple_oxide_offset_per_oxygen_molecule (xx yy Hox Hmet Hgas eM0 eO eG rem : ℝ) (hxx : 0 < xx) (hyy : 0 < yy) :
    2 / yy * (Hox + xx * eM0 + yy * eO + rem - xx * (Hmet + eM0) - yy / 2 * (Hgas + eG) - (Hox - xx * Hmet - yy / 2 * Hgas)) = 2 * eO - eG + 2 * rem / yy := by
  field_simp
  ring

/-- The systematic offset per O₂, 2·eO − eG, minus the error of the O₂ dissociation energy, 2·eAt − eG, equals 2·(eO − eAt). -/
theorem oxygen_offset_minus_dissociation_error (eO eG eAt : ℝ) :
    2 * eO - eG - (2 * eAt - eG) = 2 * (eO - eAt) := by
  ring

/-- The term l1·(1 − l1) that an occupation eigenvalue contributes to the Hubbard sum equals 1/4 minus the square of its distance from half filling. -/
theorem hubbard_occupation_term_completed_square (l1 : ℝ) (hl1 : 0 < l1) :
    l1 * (1 - l1) = 1 / 4 - (l1 - 1 / 2) ^ 2 := by
  ring

/-- With dd added to the energy of O₂, the calculated minus the true formation enthalpy of a GGA+U oxide is xx·(eMU − eM0) + (yy/2)·(2·eO − eG − dd) + rem. -/
theorem transition_metal_oxide_residual (xx yy Hox Hmet Hgas eMU eM0 eO eG rem dd : ℝ) (hxx : 0 < xx) (hyy : 0 < yy) :
    Hox + xx * eMU + yy * eO + rem - xx * (Hmet + eM0) - yy / 2 * (Hgas + eG + dd) - (Hox - xx * Hmet - yy / 2 * Hgas) = xx * (eMU - eM0) + yy / 2 * (2 * eO - eG - dd) + rem := by
  ring

/-- For three oxides, the derivative of the sum of squares Σ(qᵢ − uᵢ·ss)² with respect to the trial metal shift ss is 2·Suu·(ss − Dsym). -/
theorem sum_of_squares_derivative_in_metal_shift (ss u1 u2 u3 q1 q2 q3 Suu Dsym : ℝ) (hu1 : 0 < u1) (hu2 : 0 < u2) (hu3 : 0 < u3)
    (eSuu : Suu = u1 ^ 2 + u2 ^ 2 + u3 ^ 2)
    (eDsym : Dsym = (u1 * q1 + u2 * q2 + u3 * q3) / Suu) :
    deriv (fun ss ↦ (q1 - u1 * ss) ^ 2 + (q2 - u2 * ss) ^ 2 + (q3 - u3 * ss) ^ 2) ss = 2 * Suu * (ss - Dsym) := by
  subst eDsym eSuu
  have hder : HasDerivAt (fun ss ↦ (q1 - u1 * ss) ^ 2 + (q2 - u2 * ss) ^ 2 + (q3 - u3 * ss) ^ 2) _ ss :=
    (((((hasDerivAt_id' _).const_mul u1).const_sub q1).fun_pow 2).fun_add ((((hasDerivAt_id' _).const_mul u2).const_sub q2).fun_pow 2)).fun_add ((((hasDerivAt_id' _).const_mul u3).const_sub q3).fun_pow 2)
  rw [hder.deriv]
  field_simp
  ring

/-- For three oxides, the sum of squares at a trial shift ss equals its value at the fitted shift Dsym plus (ss − Dsym)²·Suu. -/
theorem sum_of_squares_decomposition_about_fitted_shift (ss u1 u2 u3 q1 q2 q3 Suu Dsym Ssym : ℝ) (hu1 : 0 < u1) (hu2 : 0 < u2) (hu3 : 0 < u3)
    (eSuu : Suu = u1 ^ 2 + u2 ^ 2 + u3 ^ 2)
    (eDsym : Dsym = (u1 * q1 + u2 * q2 + u3 * q3) / Suu)
    (eSsym : Ssym = (q1 - u1 * ss) ^ 2 + (q2 - u2 * ss) ^ 2 + (q3 - u3 * ss) ^ 2) :
    Ssym = (q1 - u1 * Dsym) ^ 2 + (q2 - u2 * Dsym) ^ 2 + (q3 - u3 * Dsym) ^ 2 + (ss - Dsym) ^ 2 * Suu := by
  subst eSsym eDsym eSuu
  field_simp
  ring

/-- For three oxides with residuals uᵢ·D0 − vᵢ·dd/2 + tᵢ, where dd is the excess of the oxygen correction over 2·eO − eG, the fitted metal shift is D0 − dd·Σuᵢvᵢ/(2·Suu) + Σuᵢtᵢ/Suu. -/
theorem fitted_shift_dependence_on_oxygen_correction_excess (dd D0 u1 u2 u3 v1 v2 v3 t1 t2 t3 Suu : ℝ) (hu1 : 0 < u1) (hu2 : 0 < u2) (hu3 : 0 < u3)
    (hv1 : 0 < v1) (hv2 : 0 < v2) (hv3 : 0 < v3) (eSuu : Suu = u1 ^ 2 + u2 ^ 2 + u3 ^ 2) :
    (u1 * (u1 * D0 - v1 * dd / 2 + t1) + u2 * (u2 * D0 - v2 * dd / 2 + t2) + u3 * (u3 * D0 - v3 * dd / 2 + t3)) / Suu = D0 - dd * (u1 * v1 + u2 * v2 + u3 * v3) / (2 * Suu) + (u1 * t1 + u2 * t2 + u3 * t3) / Suu := by
  subst eSuu
  field_simp
  ring

/-- If each of the three residuals is lowered by uᵢ·CC, as when the energy of the elemental metal is raised by CC per atom, the fitted metal shift becomes Dsym − CC. -/
theorem raising_metal_energy_lowers_fitted_shift_equally (CC u1 u2 u3 q1 q2 q3 Suu Dsym : ℝ) (hu1 : 0 < u1) (hu2 : 0 < u2) (hu3 : 0 < u3)
    (eSuu : Suu = u1 ^ 2 + u2 ^ 2 + u3 ^ 2)
    (eDsym : Dsym = (u1 * q1 + u2 * q2 + u3 * q3) / Suu) :
    (u1 * (q1 - u1 * CC) + u2 * (q2 - u2 * CC) + u3 * (q3 - u3 * CC)) / Suu = Dsym - CC := by
  subst eDsym eSuu
  field_simp
  ring

/-- For 6 FeO + O₂ → 2 Fe₃O₄, with calculated energies q1 (FeO), Hgas (O₂) and q2 (Fe₃O₄), the corrected reaction energy is the raw one minus the oxygen correction dd. The metal shift ss cancels. -/
theorem metal_shift_cancels_in_feo_oxidation (Hgas dd ss q1 q2 : ℝ) :
    2 * (q2 - 3 * ss) - 6 * (q1 - ss) - (Hgas + dd) = 2 * q2 - 6 * q1 - Hgas - dd := by
  ring

/-- For 4 FeO → Fe + Fe₃O₄, with calculated energies q1 (FeO), Hmet (Fe) and q2 (Fe₃O₄), the corrected reaction energy is the raw one plus the metal shift ss. -/
theorem metal_shift_enters_feo_disproportionation_once (Hmet ss q1 q2 : ℝ) :
    Hmet + (q2 - 3 * ss) - 4 * (q1 - ss) = Hmet + q2 - 4 * q1 + ss := by
  ring

end OxygenAndMetalCorrectionsForOxide
